import Mathlib

/-!
# Contact of a polishing pad with a wafer: two identities for the contact threshold

A circular wafer of radius RR lies face down on a flat polishing pad. Both are rigid and turn about their own fixed axes, normal to the plane of contact. The wafer centre is at the distance ee from the pad axis, with ee > RR. A pad point at the distance rr from the pad axis, at the polar angle θ measured from the direction of the wafer centre, is under the wafer when cos θ ≥ g. The contact threshold is g = (rr² + ee² − RR²)/(2·rr·ee). The length aa stands for √(ee² − RR²), so that g can also be written as (rr + aa²/rr)/(2·ee). The theorems are algebraic identities for these two forms of g and assume only that the lengths in them are positive.
-/

open Real

namespace ContactOfAPolishingPadWith

/-- One minus the contact threshold (rr² + ee² − RR²)/(2·rr·ee) equals (RR² − (rr − ee)²)/(2·rr·ee). -/
theorem one_minus_contact_threshold_eq (ee rr RR : ℝ) (hee : 0 < ee) (hrr : 0 < rr) (hRR : 0 < RR) :
    1 - (rr ^ 2 + ee ^ 2 - RR ^ 2) / (2 * rr * ee) = (RR ^ 2 - (rr - ee) ^ 2) / (2 * rr * ee) := by
  field_simp
  ring

/-- The contact threshold in the form (rr + aa²/rr)/(2·ee) equals the term aa/ee, which does not depend on rr, plus the term (rr − aa)²/(2·rr·ee). -/
theorem contact_threshold_eq_constant_add_square_term (ee rr aa : ℝ) (hee : 0 < ee) (hrr : 0 < rr) (haa : 0 < aa) :
    (rr + aa ^ 2 / rr) / (2 * ee) = aa / ee + (rr - aa) ^ 2 / (2 * rr * ee) := by
  field_simp
  ring

end ContactOfAPolishingPadWith
